import Mathlib

/-!
# Silicon etching by halogen atoms and molecules in a partly dissociated gas

A partly dissociated halogen gas X₂ (X = F, Cl, Br or I) etches silicon steadily without ion bombardment. Atoms of mass m and molecules of mass 2m are ideal gases at one temperature and strike the surface with Maxwell-distributed velocities. A consumed molecule delivers both its atoms, and all consumed halogen leaves as SiXₛ, with s halogen atoms per silicon atom.

theta is the thermal energy k_B·T, nz the number density of X₂ units, intact and split, and a the fraction of them that is split. u1 and u2 are the reaction probabilities per impact of atoms and molecules. Per unit area and time, f2 molecules arrive and r2 silicon atoms are removed by molecules; pre is the rate prefactor (2·nz/s)·√(theta/(4π·m)). q is a chosen share of the silicon removal due to atoms, acs the value of a at which both species remove equal amounts, and rs the ratio u2/(√2·u1).
-/

open Real

namespace SiliconEtchingByHalogenAtomsAnd

/-- The rate at which molecules remove silicon equals the prefactor times the molecular reaction probability times the undissociated fraction. -/
theorem molecular_removal_rate_eq_prefactor_form (m theta a u2 nz s pre f2 r2 : ℝ) (hm : 0 < m) (htheta : 0 < theta) (ha : 0 < a)
    (hu2 : 0 < u2) (hnz : 0 < nz) (hs : 0 < s)
    (epre : pre = 2 * nz / s * √(theta / (4 * π * m)))
    (ef2 : f2 = (1 - a) * nz * √(theta / (4 * π * m))) (er2 : r2 = 2 * u2 * f2 / s) :
    r2 = pre * u2 * (1 - a) := by
  subst er2 ef2 epre
  ring

/-- The derivative of the atoms' share of the silicon removal with respect to the dissociated fraction a is √2·u1·u2 / (√2·u1·a + u2·(1 − a))². -/
theorem deriv_atomic_share_wrt_dissociated_fraction (a u1 u2 : ℝ) (ha : 0 < a) (hu1 : 0 < u1) (hu2 : 0 < u2)
    (hne : √2 * u1 * a + u2 * (1 - a) ≠ 0) (hne1 : (√2 * u1 * a + u2 * (1 - a)) ^ 2 ≠ 0) :
    deriv (fun a ↦ √2 * u1 * a / (√2 * u1 * a + u2 * (1 - a))) a = √2 * u1 * u2 / (√2 * u1 * a + u2 * (1 - a)) ^ 2 := by
  have hder : HasDerivAt (fun a ↦ √2 * u1 * a / (√2 * u1 * a + u2 * (1 - a))) _ a :=
    ((hasDerivAt_id' _).const_mul (√2 * u1)).fun_div (((hasDerivAt_id' _).const_mul (√2 * u1)).fun_add (((hasDerivAt_id' _).const_sub 1).const_mul u2)) hne
  rw [hder.deriv]
  ring

/-- At the dissociated fraction q·u2 / (q·u2 + (1 − q)·√2·u1), the atoms' share of the silicon removal is q. -/
theorem atomic_share_at_required_dissociation_eq_chosen_share (u1 u2 q : ℝ) (hu1 : 0 < u1) (hu2 : 0 < u2) (hq : 0 < q)
    (hne : √2 * u1 * (q * u2 / (q * u2 + (1 - q) * √2 * u1)) + u2 * (1 - q * u2 / (q * u2 + (1 - q) * √2 * u1)) ≠ 0)
    (hne1 : q * u2 + (1 - q) * √2 * u1 ≠ 0) :
    √2 * u1 * (q * u2 / (q * u2 + (1 - q) * √2 * u1)) / (√2 * u1 * (q * u2 / (q * u2 + (1 - q) * √2 * u1)) + u2 * (1 - q * u2 / (q * u2 + (1 - q) * √2 * u1))) = q := by
  grind

/-- The ratio rs exceeds the crossover dissociated fraction acs by the relative amount rs, measured against acs. -/
theorem relative_excess_of_ratio_over_crossover_eq_ratio (u1 u2 acs rs : ℝ) (hu1 : 0 < u1) (hu2 : 0 < u2) (eacs : acs = u2 / (u2 + √2 * u1))
    (ers : rs = u2 / (√2 * u1)) :
    (rs - acs) / acs = rs := by
  subst ers eacs
  field_simp
  ring

end SiliconEtchingByHalogenAtomsAnd
